import Mathlib

/-!
# Electrostatic force and balance voltage of a capacitive transducer

A plate on a spring is pulled towards a fixed electrode by a voltage V. The plates are rigid, parallel and perfectly conducting, with area A and vacuum between them, and fringing fields are neglected. The spring is linear with constant k and relaxed at zero displacement, and the only static load is the electrostatic force.

The displacement x of the plate counts as positive towards the fixed electrode, g0 is the gap at x = 0, and ep is the vacuum permittivity. Cx is the capacitance of the gap at displacement x. Fe is the electrostatic force on the plate, positive towards the fixed electrode, given as the derivative of capacitance · V²/2 with respect to x at constant V. Static balance between spring and electrostatic force requires the squared voltage 2·k·x·(g0 − x)²/(ep·A).
-/

open Real

namespace ElectrostaticForceAndBalanceVoltageOf

/-- The electrostatic force, given as the derivative of capacitance · V²/2 with respect to displacement at constant voltage, equals Cx·V²/(2·(g0 − x)). -/
theorem electrostatic_force_from_capacitance_gradient (x g0 A V ep Cx Fe : ℝ) (hx : 0 < x) (hg0 : 0 < g0) (hA : 0 < A) (hV : 0 < V)
    (hep : 0 < ep) (hne : g0 - x ≠ 0) (hne1 : 2 * (g0 - x) ≠ 0)
    (eCx : Cx = ep * A / (g0 - x))
    (eFe : Fe = deriv (fun x ↦ ep * A / (g0 - x) * V ^ 2 / 2) x) :
    Fe = Cx * V ^ 2 / (2 * (g0 - x)) := by
  subst eFe eCx
  have hder : HasDerivAt (fun x ↦ ep * A / (g0 - x) * V ^ 2 / 2) _ x :=
    (((hasDerivAt_const _ (ep * A)).fun_div ((hasDerivAt_id' _).const_sub g0) hne).mul_const (V ^ 2)).div_const 2
  rw [hder.deriv]
  field_simp
  ring

/-- The derivative of the squared balance voltage with respect to the displacement x is 2·k·(g0 − x)·(g0 − 3·x)/(ep·A). -/
theorem deriv_balance_voltage_sq (x g0 k A ep : ℝ) (hx : 0 < x) (hg0 : 0 < g0) (hk : 0 < k) (hA : 0 < A) (hep : 0 < ep) :
    deriv (fun x ↦ 2 * k * x * (g0 - x) ^ 2 / (ep * A)) x = 2 * k * (g0 - x) * (g0 - 3 * x) / (ep * A) := by
  have hder : HasDerivAt (fun x ↦ 2 * k * x * (g0 - x) ^ 2 / (ep * A)) _ x :=
    (((hasDerivAt_id' _).const_mul (2 * k)).fun_mul (((hasDerivAt_id' _).const_sub g0).fun_pow 2)).div_const (ep * A)
  rw [hder.deriv]
  ring

end ElectrostaticForceAndBalanceVoltageOf
